import Mathlib

/-!
# Precursor diffusion above a surface with a stripe mask: two surface derivatives

A stripe mask lies on a flat growing surface under a stagnant gas layer of thickness dd. The height zz runs from 0 at the surface to dd at the top, where the precursor concentration is fixed. The precursor diffuses steadily, with diffusion coefficient D, and does not react in the gas. The open surface takes it up with rate constant k, the mask not at all. With kap = k/D, the concentration's height derivative on the open surface equals kap times the concentration.

Far from the mask, the concentration divided by its top value is (1 + kap·zz)/(1 + kap·dd). The excess over this far profile obeys Laplace's equation and vanishes at the top, so its Fourier component with wavenumber q across the stripe is proportional to sinh(q·(dd − zz)). The theorems take these two profiles as given, with dd, kap and q positive.
-/

open Real

namespace PrecursorDiffusionAboveASurfaceWith

/-- The far concentration profile (1 + kap·zz)/(1 + kap·dd) satisfies the uptake condition of the open surface: its derivative with respect to zz at zz = 0 equals kap times its value there. -/
theorem far_profile_satisfies_uptake_condition (dd kap : ℝ) (hdd : 0 < dd) (hkap : 0 < kap) :
    deriv (fun zz ↦ (1 + kap * zz) / (1 + kap * dd)) 0 = kap * ((1 + kap * 0) / (1 + kap * dd)) := by
  have hder : HasDerivAt (fun zz ↦ (1 + kap * zz) / (1 + kap * dd)) _ 0 :=
    (((hasDerivAt_id' _).const_mul kap).const_add 1).div_const (1 + kap * dd)
  rw [hder.deriv]
  ring

/-- For the Fourier component sinh(q·(dd − zz)), minus the derivative with respect to zz at the surface zz = 0, divided by the surface value sinh(q·dd), equals q/tanh(q·dd). -/
theorem fourier_mode_surface_slope_ratio (q dd : ℝ) (hq : 0 < q) (hdd : 0 < dd) :
    (-deriv (fun zz ↦ sinh (q * (dd - zz))) 0) / sinh (q * dd) = q / tanh (q * dd) := by
  have hder : HasDerivAt (fun zz ↦ sinh (q * (dd - zz))) _ 0 :=
    (((hasDerivAt_id' _).const_sub dd).const_mul q).sinh
  rw [hder.deriv]
  simp only [Real.sinh_eq, Real.cosh_eq, Real.tanh_eq_sinh_div_cosh]
  field_simp
  ring

end PrecursorDiffusionAboveASurfaceWith
